import Mathlib

/-!
# Seniority mixing of the two ²D terms of a d³ ion

Three d electrons, as in Cr³⁺ (3d³), share one radial function and interact by Coulomb repulsion, without spin–orbit coupling, external fields or other configurations. The symbols f2 and f4 are the Slater integrals F⁽²⁾ and F⁽⁴⁾; rb and rc are the positive Racah parameters B and C, with F⁽²⁾ = 49B + 7C and F⁽⁴⁾ = 63C/5; x is B/C.

The following is taken as given. The two ²D states of seniority 1 and 3 are coupled by V₁₃ = 3√21·B, and their diagonal energies differ by 4(B + C). Their mixing angle θ obeys t = tan 2θ = 3√21·x/(2(1 + x)); tx denotes this t. The mixing pushes each energy away from its diagonal value by Δ = 2(B + C)(√(1 + t²) − 1), whose leading term in t is (B + C)t².
-/

open Real

namespace SeniorityMixingOfTheTwoD

/-- The ratio B/C of the Racah parameters equals (9F⁽²⁾/F⁽⁴⁾ − 5)/35. -/
theorem racah_ratio_from_slater_integrals (rb rc f2 f4 : ℝ) (hrb : 0 < rb) (hrc : 0 < rc) (ef2 : f2 = 49 * rb + 7 * rc)
    (ef4 : f4 = 63 * rc / 5) :
    (9 * f2 / f4 - 5) / 35 = rb / rc := by
  subst ef4 ef2
  field_simp
  ring

/-- For x = B/C > 0, the derivative of tan 2θ = 3√21·x/(2(1 + x)) with respect to x is 3√21/(2(1 + x)²). -/
theorem deriv_tan_twice_mixing_angle_wrt_racah_ratio (x : ℝ) (hx : 0 < x) :
    deriv (fun x ↦ 3 * √21 * x / (2 * (1 + x))) x = 3 * √21 / (2 * (1 + x) ^ 2) := by
  have hder : HasDerivAt (fun x ↦ 3 * √21 * x / (2 * (1 + x))) _ x :=
    ((hasDerivAt_id' _).const_mul (3 * √21)).fun_div (((hasDerivAt_id' _).const_add 1).const_mul 2) (by positivity)
  rw [hder.deriv]
  field_simp
  ring

/-- The leading term (B + C)t² of the ²D energy shift equals V₁₃²/(4(B + C)), the squared coupling divided by the difference of the diagonal energies. Both sides are written in units of C. -/
theorem leading_shift_eq_coupling_squared_over_diagonal_gap (x tx : ℝ) (hx : 0 < x) (etx : tx = 3 * √21 * x / (2 * (1 + x))) :
    (1 + x) * tx ^ 2 = (3 * √21 * x) ^ 2 / (4 * (1 + x)) := by
  subst etx
  field_simp
  ring

end SeniorityMixingOfTheTwoD
